import Mathlib

/-!
# Drift and diffusion currents in a semiconductor

Carriers in a non-degenerate semiconductor at uniform temperature move along x by drift and diffusion. The thermal energy kT is th, the elementary charge q1, and the mobility M1 (of electrons or holes, as the case may be); the diffusion coefficient is M1·th/q1.

In equilibrium, the Fermi level is ef, the conduction-band edge ecx = a1·x² + b1·sin x, with coefficients a1 and b1, the effective density of states A1, and the electron density neq.

In a reverse-biased p-i-n junction, the undoped layer extends from x = 0 on the p side to x = W1 on the n side. The uniform field has magnitude E1 and points toward negative x. Electron–hole pairs are generated at the uniform net rate G1 per volume. The steady-state electron and hole densities are nsol and psol; each has an exponential term with coefficient C1 and decay length lam1 = th/(q1·E1).
-/

open Real

namespace DriftAndDiffusionCurrentsInA

/-- For the band edge a1·x² + b1·sin x and a uniform Fermi level, the electron drift current density is the negative of the electron diffusion current density. -/
theorem electron_drift_balances_diffusion_in_equilibrium (th x q1 M1 A1 a1 b1 ef ecx neq : ℝ) (hth : 0 < th) (hx : 0 < x) (hq1 : 0 < q1)
    (hM1 : 0 < M1) (hA1 : 0 < A1) (ha1 : 0 < a1) (hb1 : 0 < b1) (hef : 0 < ef)
    (eecx : ecx = a1 * x ^ 2 + b1 * sin x) (eneq : neq = A1 * exp ((ef - ecx) / th)) :
    q1 * M1 * neq * deriv (fun x ↦ a1 * x ^ 2 + b1 * sin x) x / q1 = (-q1) * (M1 * th / q1) * deriv (fun x ↦ A1 * exp ((ef - (a1 * x ^ 2 + b1 * sin x)) / th)) x := by
  subst eneq eecx
  have hder1 : HasDerivAt (fun x ↦ a1 * x ^ 2 + b1 * sin x) _ x :=
    (((hasDerivAt_id' _).fun_pow 2).const_mul a1).fun_add ((hasDerivAt_id' _).sin.const_mul b1)
  have hder2 : HasDerivAt (fun x ↦ A1 * exp ((ef - (a1 * x ^ 2 + b1 * sin x)) / th)) _ x :=
    ((((((hasDerivAt_id' _).fun_pow 2).const_mul a1).fun_add ((hasDerivAt_id' _).sin.const_mul b1)).const_sub ef).div_const th).exp.const_mul A1
  rw [hder1.deriv, hder2.deriv]
  field_simp

/-- For the electron density nsol, the drift and diffusion current densities add up to −q1·G1·x. -/
theorem electron_current_of_reverse_biased_layer (th x q1 M1 G1 E1 W1 C1 lam1 nsol : ℝ) (hth : 0 < th) (hx : 0 < x) (hq1 : 0 < q1)
    (hM1 : 0 < M1) (hG1 : 0 < G1) (hE1 : 0 < E1) (hW1 : 0 < W1) (hC1 : 0 < C1)
    (elam1 : lam1 = th / (q1 * E1))
    (ensol : nsol = G1 * (x + lam1) / (M1 * E1) + C1 * exp ((-(W1 - x)) / lam1)) :
    (-q1) * M1 * E1 * nsol + M1 * th * deriv (fun x ↦ G1 * (x + th / (q1 * E1)) / (M1 * E1) + C1 * exp ((-(W1 - x)) / (th / (q1 * E1)))) x = (-q1) * G1 * x := by
  subst ensol elam1
  have hder : HasDerivAt (fun x ↦ G1 * (x + th / (q1 * E1)) / (M1 * E1) + C1 * exp ((-(W1 - x)) / (th / (q1 * E1)))) _ x :=
    ((((hasDerivAt_id' _).add_const (th / (q1 * E1))).const_mul G1).div_const (M1 * E1)).fun_add ((((hasDerivAt_id' _).const_sub W1).fun_neg.div_const (th / (q1 * E1))).exp.const_mul C1)
  rw [hder.deriv]
  field_simp
  ring

/-- For the hole density psol, the drift and diffusion current densities add up to −q1·G1·(W1 − x). -/
theorem hole_current_of_reverse_biased_layer (th x q1 M1 G1 E1 W1 C1 lam1 psol : ℝ) (hth : 0 < th) (hx : 0 < x) (hq1 : 0 < q1)
    (hM1 : 0 < M1) (hG1 : 0 < G1) (hE1 : 0 < E1) (hW1 : 0 < W1) (hC1 : 0 < C1)
    (elam1 : lam1 = th / (q1 * E1))
    (epsol : psol = G1 * (W1 - x + lam1) / (M1 * E1) + C1 * exp ((-x) / lam1)) :
    (-q1) * M1 * E1 * psol - M1 * th * deriv (fun x ↦ G1 * (W1 - x + th / (q1 * E1)) / (M1 * E1) + C1 * exp ((-x) / (th / (q1 * E1)))) x = (-q1) * G1 * (W1 - x) := by
  subst epsol elam1
  have hder : HasDerivAt (fun x ↦ G1 * (W1 - x + th / (q1 * E1)) / (M1 * E1) + C1 * exp ((-x) / (th / (q1 * E1)))) _ x :=
    (((((hasDerivAt_id' _).const_sub W1).add_const (th / (q1 * E1))).const_mul G1).div_const (M1 * E1)).fun_add (((hasDerivAt_id' _).fun_neg.div_const (th / (q1 * E1))).exp.const_mul C1)
  rw [hder.deriv]
  field_simp
  ring

end DriftAndDiffusionCurrentsInA
